import Mathlib

/-!
# Bond-orbital dielectric susceptibility of tetrahedral crystals

In the bond-orbital model of zinc blende or diamond crystals (Gaussian units), each primitive cell, of volume Vc, holds four uncoupled two-electron bonds of length d. Electrons are independent, cores are fixed, and bonds feel the macroscopic field E. Each bond's cation and anion hybrids have energies +V3 and −V3, coupling −V2, and centres gam·d apart. The electron has charge −ee and mass ms; hb is ħ. Ns is the valence electron density, Rs = √(V2²+V3²) the half-gap, chis the static electronic susceptibility. A static field replaces V3 by V3−dl, where dl = ee·gam·(E·b)/2 and b is the cation-to-anion bond vector; cth is an electron's ground-state probability on the anion hybrid minus that on the cation hybrid. An oscillating field has amplitude E0 and angular frequency w; the susceptibility's imaginary part is wgt·δ(w−2Rs/hb). The constant eta belongs to the assumed law V2 = eta·hb²/(ms·d²).
-/

open Real

namespace BondOrbitalDielectricSusceptibilityOfTetrahedral

/-- Eight valence electrons in a primitive cell, a quarter of the cube of side 4d/√3, give the density 3√3/(2d³). -/
theorem valence_density_from_bond_length (d : ℝ) (hd : 0 < d) :
    8 / ((4 * d / √3) ^ 3 / 4) = 3 * √3 / (2 * d ^ 3) := by
  field_simp
  rw [Real.sq_sqrt (by positivity)]
  ring

/-- The derivative of the two-electron bond energy −2√(V2² + (V3 − dl)²) with respect to the field shift dl is 2·cth, where cth = (V3 − dl)/√(V2² + (V3 − dl)²). -/
theorem bond_energy_derivative_eq_twice_occupation_difference (V2 V3 dl cth : ℝ) (hV2 : 0 < V2) (hV3 : 0 < V3) (hne : √(V2 ^ 2 + (V3 - dl) ^ 2) ≠ 0)
    (ecth : cth = (V3 - dl) / √(V2 ^ 2 + (V3 - dl) ^ 2)) :
    deriv (fun dl ↦ (-2) * √(V2 ^ 2 + (V3 - dl) ^ 2)) dl = 2 * cth := by
  subst ecth
  have hder : HasDerivAt (fun dl ↦ (-2) * √(V2 ^ 2 + (V3 - dl) ^ 2)) _ dl :=
    (((((hasDerivAt_id' _).const_sub V3).fun_pow 2).const_add (V2 ^ 2)).sqrt (by positivity)).const_mul (-2)
  rw [hder.deriv]
  ring

/-- At dl = 0, the derivative of the occupation difference (V3 − dl)/√(V2² + (V3 − dl)²) with respect to dl is minus the square of the covalency V2/Rs, divided by the half-gap Rs. -/
theorem occupation_difference_slope_at_zero_field (V2 V3 Rs : ℝ) (hV2 : 0 < V2) (hV3 : 0 < V3) (hne : √(V2 ^ 2 + (V3 - 0) ^ 2) ≠ 0)
    (eRs : Rs = √(V2 ^ 2 + V3 ^ 2)) :
    deriv (fun dl ↦ (V3 - dl) / √(V2 ^ 2 + (V3 - dl) ^ 2)) 0 = (-(V2 / Rs) ^ 2) / Rs := by
  subst eRs
  have hder : HasDerivAt (fun dl ↦ (V3 - dl) / √(V2 ^ 2 + (V3 - dl) ^ 2)) _ 0 :=
    ((hasDerivAt_id' _).const_sub V3).fun_div (((((hasDerivAt_id' _).const_sub V3).fun_pow 2).const_add (V2 ^ 2)).sqrt (by positivity)) (by positivity)
  rw [hder.deriv]
  field_simp
  rw [Real.sq_sqrt (by positivity)]
  ring

/-- The susceptibility chis = Ns·ee²·gam²·d²·V2²/(12·Rs³) can also be written as Ns·ee²·gam²·d²/(12·V2) times the cube of the covalency V2/Rs. -/
theorem susceptibility_in_terms_of_covalency (V2 V3 gam d ee Ns Rs chis : ℝ) (hV2 : 0 < V2) (hV3 : 0 < V3) (hgam : 0 < gam)
    (hd : 0 < d) (hee : 0 < ee) (eNs : Ns = 3 * √3 / (2 * d ^ 3))
    (eRs : Rs = √(V2 ^ 2 + V3 ^ 2))
    (echis : chis = Ns * ee ^ 2 * gam ^ 2 * d ^ 2 * V2 ^ 2 / (12 * Rs ^ 3)) :
    chis = Ns * ee ^ 2 * gam ^ 2 * d ^ 2 * (V2 / Rs) ^ 3 / (12 * V2) := by
  subst echis eRs eNs
  field_simp

/-- The factor 2/(w·E0²) that converts absorbed power per volume to imaginary susceptibility, the photon energy hb·w, the density 2/Vc of wave vectors with spin, and the golden-rule factor (2π/hb)·(ee·E0/(2w))² multiply to 2π·ee²/(Vc·w²). -/
theorem golden_rule_prefactor_of_imaginary_susceptibility (ee w hb E0 Vc : ℝ) (hee : 0 < ee) (hw : 0 < w) (hhb : 0 < hb) (hE0 : 0 < E0)
    (hVc : 0 < Vc) :
    2 / (w * E0 ^ 2) * hb * w * (2 / Vc) * (2 * π / hb) * (ee * E0 / (2 * w)) ^ 2 = 2 * π * ee ^ 2 / (Vc * w ^ 2) := by
  field_simp

/-- Take the prefactor 2π·ee²/(Vc·w²) at 1/Vc = Ns/8 and w = 2Rs/hb, and multiply it by the squared velocity matrix element summed over the four bonds, (4d²/3)·gam²·V2²/hb², and by 1/hb from the energy delta function. The result is the line weight wgt = π·Ns·ee²·gam²·d²·V2²/(12·hb·Rs²). -/
theorem absorption_line_weight (V2 V3 gam d ee hb Ns Rs wgt : ℝ) (hV2 : 0 < V2) (hV3 : 0 < V3) (hgam : 0 < gam)
    (hd : 0 < d) (hee : 0 < ee) (hhb : 0 < hb) (eNs : Ns = 3 * √3 / (2 * d ^ 3))
    (eRs : Rs = √(V2 ^ 2 + V3 ^ 2))
    (ewgt : wgt = π * Ns * ee ^ 2 * gam ^ 2 * d ^ 2 * V2 ^ 2 / (12 * hb * Rs ^ 2)) :
    2 * π * ee ^ 2 * (Ns / 8) / (2 * Rs / hb) ^ 2 * (4 * d ^ 2 / 3) * gam ^ 2 * V2 ^ 2 / hb ^ 3 = wgt := by
  subst ewgt eRs eNs
  field_simp
  ring

/-- The zero-frequency Kramers–Kronig expression for a single line, 2/π times the weight wgt divided by the transition frequency 2Rs/hb, equals the static susceptibility chis = Ns·ee²·gam²·d²·V2²/(12·Rs³). -/
theorem line_weight_gives_static_susceptibility (V2 V3 gam d ee hb Rs Ns chis wgt : ℝ) (hV2 : 0 < V2) (hV3 : 0 < V3) (hgam : 0 < gam)
    (hd : 0 < d) (hee : 0 < ee) (hhb : 0 < hb) (eRs : Rs = √(V2 ^ 2 + V3 ^ 2))
    (eNs : Ns = 3 * √3 / (2 * d ^ 3))
    (echis : chis = Ns * ee ^ 2 * gam ^ 2 * d ^ 2 * V2 ^ 2 / (12 * Rs ^ 3))
    (ewgt : wgt = π * Ns * ee ^ 2 * gam ^ 2 * d ^ 2 * V2 ^ 2 / (12 * hb * Rs ^ 2)) :
    2 / π * wgt / (2 * Rs / hb) = chis := by
  subst ewgt echis eNs eRs
  field_simp

/-- With V2 = eta·hb²/(ms·d²) and Ns = 3√3/(2d³), the susceptibility Ns·ee²·gam²·d²/(12·V2) of an elemental crystal (V3 = 0) equals √3·gam²·d/(8·eta·a₀), where a₀ = hb²/(ms·ee²) is the Bohr radius. -/
theorem elemental_susceptibility_in_terms_of_bond_length (gam d ee eta hb ms Ns : ℝ) (hgam : 0 < gam) (hd : 0 < d) (hee : 0 < ee) (heta : 0 < eta)
    (hhb : 0 < hb) (hms : 0 < ms) (eNs : Ns = 3 * √3 / (2 * d ^ 3)) :
    Ns * ee ^ 2 * gam ^ 2 * d ^ 2 / (12 * eta * hb ^ 2 / (ms * d ^ 2)) = √3 * gam ^ 2 * d / (8 * eta * hb ^ 2 / (ms * ee ^ 2)) := by
  subst eNs
  field_simp
  ring

end BondOrbitalDielectricSusceptibilityOfTetrahedral
